import Mathlib

/-!
# Circular dichroism of two coupled dipoles: mode decomposition and Kirkwood's term

Two units, polarisable along unit vectors e₁ and e₂ and separated by R = r₂ − r₁ (direction n), interact through static dipole fields. Their coupling is G = (e₁·e₂ − 3(e₁·n)(e₂·n))/|R|³, and tau = R·(e₁×e₂). For randomly oriented pairs much smaller than the wavelength, the circular dichroism cross-section Δσ (left minus right) is proportional to tau times the imaginary part of the off-diagonal response.

For equal units, a1 is the polarisability volume, here taken real. Unequal units are Lorentz oscillators with polarisability volumes s1/(W1² − ω² − iγω) and s2/(W2² − ω² − iγω): s1, s2 are strengths, W1, W2 resonance angular frequencies, γ the damping. Further, m1, m2 are transition dipole magnitudes, hb = ħ and fe = 4πε₀. At weak coupling, c² times the area of unit 1's band in Δσ/ω is (4π²/3)·G·tau·s1·s2/(W2² − W1²); this is taken as given.
-/

open Real

namespace CircularDichroismOfTwoCoupledDipoles

/-- For equal units with real positive a1 and G and non-zero denominators, the in-phase response a1/(1 + G·a1) minus the out-of-phase response a1/(1 − G·a1) equals −2G·a1²/(1 − G²·a1²), which is twice the off-diagonal response of the pair. -/
theorem in_phase_minus_out_of_phase_response (a1 G : ℝ) (ha1 : 0 < a1) (hG : 0 < G) (hne : 1 - G * a1 ≠ 0)
    (hne1 : 1 - G ^ 2 * a1 ^ 2 ≠ 0) :
    a1 / (1 + G * a1) - a1 / (1 - G * a1) = (-2) * G * a1 ^ 2 / (1 - G ^ 2 * a1 ^ 2) := by
  grind

/-- For positive parameters, distinct resonance frequencies and strengths s1 = 2·W1·m1²/(fe·hb), s2 = 2·W2·m2²/(fe·hb), the expression for c² times the band area of unit 1 equals 16π²/(3·hb·fe) times Kirkwood's rotational strength W1·W2·V·m1·m2·tau/(hb·(W2² − W1²)). Here V = G·m1·m2/fe is the coupling energy. -/
theorem band_area_in_terms_of_kirkwood_rotational_strength (G W1 W2 m1 m2 hb fe tau s1 s2 : ℝ) (hG : 0 < G) (hW1 : 0 < W1) (hW2 : 0 < W2)
    (hm1 : 0 < m1) (hm2 : 0 < m2) (hhb : 0 < hb) (hfe : 0 < fe) (htau : 0 < tau)
    (hne : W2 ^ 2 - W1 ^ 2 ≠ 0) (hne1 : hb * (W2 ^ 2 - W1 ^ 2) ≠ 0)
    (es1 : s1 = 2 * W1 * m1 ^ 2 / (fe * hb)) (es2 : s2 = 2 * W2 * m2 ^ 2 / (fe * hb)) :
    4 * π ^ 2 / 3 * G * tau * s1 * s2 / (W2 ^ 2 - W1 ^ 2) = 16 * π ^ 2 / (3 * hb * fe) * W1 * W2 * (G * m1 * m2 / fe) * m1 * m2 * tau / (hb * (W2 ^ 2 - W1 ^ 2)) := by
  subst es2 es1
  field_simp
  ring

end CircularDichroismOfTwoCoupledDipoles
